import Mathlib

/-!
# Doping and intrinsic-density dependence of the maximum depletion width

Uniform, fully ionised p-type silicon lies under an oxide and a metal gate. In the depletion approximation with Boltzmann statistics, the depletion width is taken to stop growing when the surface potential reaches 2φ_t ln(N_A/n_i). Its maximum then satisfies W_max² = 4εφ_t ln(N_A/n_i)/(qN_A), with acceptor density N_A, intrinsic carrier density n_i, silicon permittivity ε, elementary charge q and thermal voltage φ_t = kT/q.

The variable r is the ratio N_A/n_i, and log is the natural logarithm. At fixed temperature, W_max² is proportional to log r / r if n_i is fixed, and to log r if N_A is fixed. For W_max² proportional to f(r), the logarithmic slope d ln W_max / d ln r is r f′(r) / (2 f(r)).
-/

open Real

namespace DopingAndIntrinsicDensityDependenceOf

/-- For W_max² proportional to log r / r, as at fixed temperature and intrinsic density, the logarithmic slope of the maximum depletion width against the acceptor density is 1/(2 log r) − 1/2. -/
theorem maximum_depletion_width_log_slope_at_fixed_intrinsic_density (r : ℝ) (hr : 0 < r) (hne : 2 * log r / r ≠ 0) (hne1 : 2 * log r ≠ 0) :
    r * deriv (fun r ↦ log r / r) r / (2 * log r / r) = 1 / (2 * log r) - 1 / 2 := by
  have hder : HasDerivAt (fun r ↦ log r / r) _ r :=
    ((hasDerivAt_id' _).log (by positivity)).fun_div (hasDerivAt_id' _) (by positivity)
  rw [hder.deriv]
  grind

/-- For W_max² proportional to log r, as at fixed temperature and acceptor density, the logarithmic slope of the maximum depletion width against the ratio r = N_A/n_i is 1/(2 log r). -/
theorem maximum_depletion_width_log_slope_at_fixed_doping (r : ℝ) (hr : 0 < r) (hne : 2 * log r ≠ 0) :
    r * deriv (fun r ↦ log r) r / (2 * log r) = 1 / (2 * log r) := by
  have hder : HasDerivAt (fun r ↦ log r) _ r :=
    (hasDerivAt_id' _).log (by positivity)
  rw [hder.deriv]
  field_simp

end DopingAndIntrinsicDensityDependenceOf
